import Mathlib

/-!
# Recombination of Vacancy–Interstitial Pairs in a Semiconductor with Traps

A neutral vacancy and a neutral self-interstitial are created in a semiconductor at separation r0 = a + d, where a is their contact radius. The vacancy is immobile and the interstitial diffuses with coefficient D. At contact they recombine with intrinsic rate constant kr (volume per time), and kD = 4πDa. Immobile traps remove the interstitial at a constant rate s (per time), which enters through q = √(s/D), an inverse length. P is the closed form of the recombination probability with traps, P0 the one without. The pair density integrated over all times is taken in its solved form. For a single trap, b is the capture radius, r the distance from its center, and 1 − b/r the steady-state interstitial concentration relative to its value far away.
-/

open Real

namespace RecombinationOfVacancyInterstitialPairsIn

/-- The time-integrated pair density at contact, multiplied by the intrinsic rate constant kr, equals the closed form P of the recombination probability. -/
theorem recombination_probability_from_contact_density (a d q D kr kD r0 P : ℝ) (ha : 0 < a) (hd : 0 < d) (hq : 0 < q) (hD : 0 < D)
    (hkr : 0 < kr) (ekD : kD = 4 * π * D * a) (er0 : r0 = a + d)
    (eP : P = a / r0 * exp ((-q) * d) * kr / (kr + kD * (1 + a * q))) :
    kr * ((exp ((-q) * (a + d - a)) + (4 * π * D * a * (a * q - 1) - kr) / (4 * π * D * a * (a * q + 1) + kr) * exp ((-q) * (a + (a + d) - 2 * a))) / (8 * π * D * q * (a + d) * a)) = P := by
  subst eP er0 ekD
  field_simp
  ring

/-- At q = 0, the closed form of the recombination probability with traps reduces to the trap-free expression P0. -/
theorem recombination_probability_at_zero_q (a d D kr kD r0 P0 : ℝ) (ha : 0 < a) (hd : 0 < d) (hD : 0 < D) (hkr : 0 < kr)
    (hne : kr + 4 * π * D * a * (1 + a * 0) ≠ 0) (ekD : kD = 4 * π * D * a)
    (er0 : r0 = a + d) (eP0 : P0 = a / r0 * kr / (kr + kD)) :
    a / (a + d) * exp ((-0) * d) * kr / (kr + 4 * π * D * a * (1 + a * 0)) = P0 := by
  subst eP0 er0 ekD
  norm_num

/-- For the relative concentration profile 1 − b/r, the diffusive flow into a trap through the sphere of radius b, per unit far concentration, is 4πDb. -/
theorem smoluchowski_capture_coefficient (D b : ℝ) (hD : 0 < D) (hb : 0 < b) :
    4 * π * b ^ 2 * D * deriv (fun r ↦ 1 - b / r) b = 4 * π * D * b := by
  have hder : HasDerivAt (fun r ↦ 1 - b / r) _ b :=
    ((hasDerivAt_const _ b).fun_div (hasDerivAt_id' _) (by positivity)).const_sub 1
  rw [hder.deriv]
  field_simp
  ring

end RecombinationOfVacancyInterstitialPairsIn
